import Mathlib

/-!
# Hydrogen atoms between a reflecting plate and an absorbing wafer and ring

Hydrogen atoms diffuse in a gap of height w between a reflecting upper plate and an absorbing lower plane, a wafer surrounded by a wide ring. G0 is the uniform volume source, D0 the diffusion coefficient, s0 the loss speed of the surface and z the height above it. Far from the wafer edge the steady density is G0·w/s0 + G0·(w·z − z²/2)/D0.

At the edge, the densities and radial fluxes of the two regions are matched, with one vertical mode kept in each. p (wafer) and q (ring) are loss speed times gap height over diffusion coefficient. For a thin gap they also replace the squared vertical wavenumbers times the gap height squared. t is the gap height times the logarithmic radial derivative of the wafer mode at the edge, u minus the same quantity for the ring mode.
-/

open Real

namespace HydrogenAtomsBetweenAReflectingPlate

/-- For the far density profile, the diffusion coefficient times the vertical density gradient at the surface equals the loss speed times the density there. -/
theorem far_density_satisfies_surface_loss_condition (w G0 D0 s0 : ℝ) (hw : 0 < w) (hG0 : 0 < G0) (hD0 : 0 < D0) (hs0 : 0 < s0) :
    D0 * deriv (fun z ↦ G0 * w / s0 + G0 * (w * z - z ^ 2 / 2) / D0) 0 = s0 * (G0 * w / s0 + G0 * (w * 0 - 0 ^ 2 / 2) / D0) := by
  have hder : HasDerivAt (fun z ↦ G0 * w / s0 + G0 * (w * z - z ^ 2 / 2) / D0) _ 0 :=
    (((((hasDerivAt_id' _).const_mul w).fun_sub (((hasDerivAt_id' _).fun_pow 2).div_const 2)).const_mul G0).div_const D0).const_add (G0 * w / s0)
  rw [hder.deriv]
  field_simp
  ring

/-- The right side of the one-mode matching equation, divided by the coefficient of the ring mode's amplitude, equals −t/(t + u). This quotient is the ring mode's density at the surface and edge, relative to the far surface density of the ring minus that of the wafer. -/
theorem single_mode_ring_amplitude (p q t u : ℝ) (hp : 0 < p) (hq : 0 < q) (ht : 0 < t) (hu : 0 < u)
    (hne : (t + u) / (p - q) ≠ 0) (hne1 : q - p ≠ 0) (hne2 : p - q ≠ 0) :
    p / (q - p) * (t / p) / ((t + u) / (p - q)) = (-t) / (t + u) := by
  field_simp
  ring

end HydrogenAtomsBetweenAReflectingPlate
